import Mathlib

/-!
# Fowler–Nordheim programming of a nanowire SONOS cell and the barrier-curvature correction

Electrons tunnel from a cylindrical channel of radius r_c into the nitride of a SONOS memory cell at constant gate voltage. With the Fowler–Nordheim current density J = AE²exp(−B/E), the oxide field E at the channel surface obeys dE/dt = −(k/B)E²exp(−B/E), where A, B, k are constants.

Because the field falls as 1/r, the WKB exponent B/E gains a factor g ≈ 1+2η/5 and the prefactor of J a factor 1/h². Here h = g+(2/3)η·dg/dη and η = Φ/(qEr_c), with barrier height Φ and elementary charge q. To first order, shifting E by a constant absorbs these corrections except for −8η/15 in the current's exponent.

In the first theorem, tt is time, b is B, p is k, and 2+a is exp(B/E₀), with E₀ the initial field. In the others, s is η; in the third, a is E and b is B.
-/

open Real

namespace FowlerNordheimProgrammingOfANanowire

/-- For exp(B/E₀) > 2 and t > 0, the field E(t) = B/ln(exp(B/E₀) + kt) has time derivative −(k/B)E²/(exp(B/E₀) + kt), where the denominator equals exp(B/E). -/
theorem logarithmic_transient_satisfies_fowler_nordheim_rate_equation (a b p tt : ℝ) (ha : 0 < a) (hb : 0 < b) (hp : 0 < p) (htt : 0 < tt)
    (hne : log (2 + a + p * tt) ≠ 0) :
    deriv (fun tt ↦ b / log (2 + a + p * tt)) tt = (-(p / b)) * (b / log (2 + a + p * tt)) ^ 2 / (2 + a + p * tt) := by
  have hder : HasDerivAt (fun tt ↦ b / log (2 + a + p * tt)) _ tt :=
    (hasDerivAt_const _ b).fun_div ((((hasDerivAt_id' _).const_mul p).const_add (2 + a)).log (by positivity)) hne
  rw [hder.deriv]
  field_simp
  ring

/-- With the first-order form g = 1 + 2η/5, the factor h = g + (2/3)η·dg/dη equals 1 + 2η/3. -/
theorem first_order_prefactor_correction_from_exponent_correction (s : ℝ) (hs : 0 < s) :
    1 + 2 * s / 5 + 2 / 3 * s * deriv (fun s ↦ 1 + 2 * s / 5) s = 1 + 2 * s / 3 := by
  have hder : HasDerivAt (fun s ↦ 1 + 2 * s / 5) _ s :=
    (((hasDerivAt_id' _).const_mul 2).div_const 5).const_add 1
  rw [hder.deriv]
  ring

/-- The leftover term 8η/15, divided by the first-order curvature correction 2ηB/(5E) to the WKB exponent, equals 4E/(3B). -/
theorem ratio_of_leftover_term_to_exponent_correction (s a b : ℝ) (hs : 0 < s) (ha : 0 < a) (hb : 0 < b) :
    8 * s / 15 / (2 * s * b / (5 * a)) = 4 * a / (3 * b) := by
  field_simp
  ring

end FowlerNordheimProgrammingOfANanowire
